import Mathlib

/-!
# Diffuse-layer potential and capacitance in the Gouy–Chapman–Stern model

A charged planar electrode is separated by an ion-free inner layer from a solution of point ions with charges ±ze and bulk number density n₀ each. The ions follow the Boltzmann distribution at temperature T. The electrode carries the charge σ per unit area, and y = σ/(2σ₀) is its reduced value, with σ₀ = √(2εε₀k_BTn₀) and ε the relative permittivity of the solution. The potential drop φ₂ across the diffuse layer satisfies zeφ₂/(2k_BT) = arsinh y.

Capacitances are differential and per unit area: ch is that of the inner layer, and a is that of the diffuse layer at zero charge. The total capacitance C of the two layers in series lies below ch by the relative deficit 1 − C/ch. This deficit is half its zero-charge value when the diffuse-layer capacitance is ch + 2a.
-/

open Real

namespace DiffuseLayerPotentialAndCapacitanceIn

/-- For positive reduced charge y, the slope of the reduced diffuse-layer drop arsinh y against the logarithm of the charge, written as y times the derivative with respect to y, is y/√(1 + y²). -/
theorem diffuse_drop_slope_against_log_charge (y : ℝ) (hy : 0 < y) :
    y * deriv (fun y ↦ arsinh y) y = y / √(1 + y ^ 2) := by
  have hder : HasDerivAt (fun y ↦ arsinh y) _ y :=
    (hasDerivAt_id' _).arsinh
  rw [hder.deriv]
  ring

/-- The square of the diffuse-layer capacitance at half deficit, ch + 2a, exceeds the square of its zero-charge value a by (ch + a)(ch + 3a). -/
theorem half_deficit_capacitance_sq_sub_zero_charge_sq (a ch : ℝ) (ha : 0 < a) (hch : 0 < ch) :
    (ch + 2 * a) ^ 2 - a ^ 2 = (ch + a) * (ch + 3 * a) := by
  ring

end DiffuseLayerPotentialAndCapacitanceIn
